import Mathlib

/-!
# Power in a metal neck at fixed voltage

A metal neck carries a current and dissipates electrical power. Its resistance Rj grows as the neck thins. Two arrangements are considered. In the first, a constant resistance RL is in series with the neck, the same current flows through both, and Vb is the fixed voltage across the two together. The power in the neck is then Vb² Rj/(RL + Rj)². In the second, Vb is the fixed voltage across the neck alone, and the power in the neck is Vb²/Rj. Ra is a second value of the neck resistance, with which the value Rj is compared. All resistances and voltages are positive.
-/

open Real

namespace PowerInAMetalNeckAt

/-- With the voltage Vb across the neck and the series resistance held fixed, the derivative of the neck power with respect to the neck resistance Rj is Vb² (RL − Rj)/(RL + Rj)³. -/
theorem deriv_neck_power_with_series_resistance (RL Rj Vb : ℝ) (hRL : 0 < RL) (hRj : 0 < Rj) (hVb : 0 < Vb) :
    deriv (fun Rj ↦ Vb ^ 2 * Rj / (RL + Rj) ^ 2) Rj = Vb ^ 2 * (RL - Rj) / (RL + Rj) ^ 3 := by
  have hder : HasDerivAt (fun Rj ↦ Vb ^ 2 * Rj / (RL + Rj) ^ 2) _ Rj :=
    ((hasDerivAt_id' _).const_mul (Vb ^ 2)).fun_div (((hasDerivAt_id' _).const_add RL).fun_pow 2) (by positivity)
  rw [hder.deriv]
  field_simp
  ring

/-- With the same voltage Vb across the neck and the series resistance, the neck power at resistance Rj minus that at resistance Ra equals a fraction with numerator Vb² (Rj − Ra)(RL² − Rj Ra) and denominator (RL + Rj)² (RL + Ra)². -/
theorem neck_power_difference_factored (RL Rj Ra Vb : ℝ) (hRL : 0 < RL) (hRj : 0 < Rj) (hRa : 0 < Ra) (hVb : 0 < Vb) :
    Vb ^ 2 * Rj / (RL + Rj) ^ 2 - Vb ^ 2 * Ra / (RL + Ra) ^ 2 = Vb ^ 2 * (Rj - Ra) * (RL ^ 2 - Rj * Ra) / ((RL + Rj) ^ 2 * (RL + Ra) ^ 2) := by
  field_simp
  ring

/-- With the voltage Vb across the neck alone held fixed, the derivative of the neck power with respect to the neck resistance Rj is −Vb²/Rj². -/
theorem deriv_neck_power_at_fixed_neck_voltage (Rj Vb : ℝ) (hRj : 0 < Rj) (hVb : 0 < Vb) :
    deriv (fun Rj ↦ Vb ^ 2 / Rj) Rj = (-Vb ^ 2) / Rj ^ 2 := by
  have hder : HasDerivAt (fun Rj ↦ Vb ^ 2 / Rj) _ Rj :=
    (hasDerivAt_const _ (Vb ^ 2)).fun_div (hasDerivAt_id' _) (by positivity)
  rw [hder.deriv]
  ring

end PowerInAMetalNeckAt
